import Mathlib

/-!
# Nucleation barriers and critical sizes of a stable and a metastable polymorph

A gas deposits a solid, such as GaN, in a stable form or a metastable one whose chemical potential per formula unit is higher by dlt. Clusters are incompressible spheres that keep their form, with volume vv per formula unit and constant isotropic surface energy gg. At driving force dd (gas minus solid chemical potential), forming a cluster of n formula units costs −n·dd + aa·n^(2/3), where aa = (36π)^(1/3)·gg·vv^(2/3). The barrier is bb/dd² and the critical size 2·bb/dd³, with bb = 4·aa³/27 = 16π·gg³·vv²/3.

Where the forms are compared, bb is the stable form's barrier coefficient and rr²·bb the metastable form's, with rr = (gg_metastable/gg_stable)^(3/2)·(vv_metastable/vv_stable). There dd is the metastable form's driving force and Δμ = dd + dlt the stable form's. For rr < 1, the crossover lies at Δμ = dlt/(1 − rr).
-/

open Real

namespace NucleationBarriersAndCriticalSizesOf

/-- The critical size (2·aa/(3·dd))³ equals 2·bb/dd³, with bb = 4·aa³/27. -/
theorem critical_size_in_terms_of_barrier_coefficient (dd aa : ℝ) (hdd : 0 < dd) (haa : 0 < aa) :
    (2 * aa / (3 * dd)) ^ 3 = 2 * (4 * aa ^ 3 / 27) / dd ^ 3 := by
  ring

/-- A sphere of the critical radius 2·gg·vv/dd holds 2·bb/dd³ formula units, with bb = 16π·gg³·vv²/3. -/
theorem formula_units_in_sphere_of_critical_radius (vv gg dd : ℝ) (hvv : 0 < vv) (hgg : 0 < gg) (hdd : 0 < dd) :
    4 * π * (2 * gg * vv / dd) ^ 3 / (3 * vv) = 2 * (16 * π * gg ^ 3 * vv ^ 2 / 3) / dd ^ 3 := by
  field_simp
  ring

/-- The derivative of the barrier bb/dd² with respect to the driving force dd is −2·bb/dd³, minus the critical size. -/
theorem barrier_derivative_eq_neg_critical_size (dd bb : ℝ) (hdd : 0 < dd) (hbb : 0 < bb) :
    deriv (fun dd ↦ bb / dd ^ 2) dd = (-2) * bb / dd ^ 3 := by
  have hder : HasDerivAt (fun dd ↦ bb / dd ^ 2) _ dd :=
    (hasDerivAt_const _ bb).fun_div ((hasDerivAt_id' _).fun_pow 2) (by positivity)
  rw [hder.deriv]
  field_simp
  ring

/-- At Δμ = dlt/(1 − rr), the stable form's barrier bb/Δμ² equals bb·(1 − rr)²/dlt². -/
theorem stable_barrier_at_crossover (dlt bb rr : ℝ) (hdlt : 0 < dlt) (hbb : 0 < bb) (hrr : 0 < rr)
    (hne : (dlt / (1 - rr)) ^ 2 ≠ 0) (hne1 : 1 - rr ≠ 0) :
    bb / (dlt / (1 - rr)) ^ 2 = bb * (1 - rr) ^ 2 / dlt ^ 2 := by
  field_simp

/-- At Δμ = dlt/(1 − rr), the metastable form's barrier rr²·bb/(Δμ − dlt)² also equals bb·(1 − rr)²/dlt². -/
theorem metastable_barrier_at_crossover (dlt bb rr : ℝ) (hdlt : 0 < dlt) (hbb : 0 < bb) (hrr : 0 < rr)
    (hne : (dlt / (1 - rr) - dlt) ^ 2 ≠ 0) (hne1 : 1 - rr ≠ 0) :
    rr ^ 2 * bb / (dlt / (1 - rr) - dlt) ^ 2 = bb * (1 - rr) ^ 2 / dlt ^ 2 := by
  grind

/-- At Δμ = dlt/(1 − rr), the ratio of the metastable to the stable critical size, rr²·(Δμ/(Δμ − dlt))³, equals 1/rr. -/
theorem critical_size_ratio_at_crossover (dlt rr : ℝ) (hdlt : 0 < dlt) (hrr : 0 < rr) (hne : dlt / (1 - rr) - dlt ≠ 0)
    (hne1 : 1 - rr ≠ 0) :
    rr ^ 2 * (dlt / (1 - rr) / (dlt / (1 - rr) - dlt)) ^ 3 = 1 / rr := by
  grind

/-- The derivative of the stable barrier minus the metastable barrier, with respect to the metastable form's driving force dd, equals the metastable critical size 2·rr²·bb/dd³ minus the stable critical size 2·bb/(dd + dlt)³. -/
theorem barrier_difference_derivative_eq_critical_size_difference (dd dlt bb rr : ℝ) (hdd : 0 < dd) (hdlt : 0 < dlt) (hbb : 0 < bb) (hrr : 0 < rr) :
    deriv (fun dd ↦ bb / (dd + dlt) ^ 2 - rr ^ 2 * bb / dd ^ 2) dd = 2 * rr ^ 2 * bb / dd ^ 3 - 2 * bb / (dd + dlt) ^ 3 := by
  have hder : HasDerivAt (fun dd ↦ bb / (dd + dlt) ^ 2 - rr ^ 2 * bb / dd ^ 2) _ dd :=
    ((hasDerivAt_const _ bb).fun_div (((hasDerivAt_id' _).add_const dlt).fun_pow 2) (by positivity)).fun_sub ((hasDerivAt_const _ (rr ^ 2 * bb)).fun_div ((hasDerivAt_id' _).fun_pow 2) (by positivity))
  rw [hder.deriv]
  field_simp
  ring

end NucleationBarriersAndCriticalSizesOf
